import Mathlib

/-!
# Plasma density slope in a forward-biased p-i-n diode

A p-i-n diode conducts steadily in one dimension, its middle region running from the p+ edge x = −d to the n+ edge x = d. The plasma is neutral, lifetime and mobilities are constant, and the emitters are ideal.

J is the current density along +x, q the elementary charge, Ef the electric field and VT the thermal voltage. The electron and hole diffusivities are Dn and Dp, the mobilities Dn/VT and Dp/VT. The common carrier density n is nn, and gg is dn/dx. The electron and hole current densities are Jn = q·(Dn/VT)·nn·Ef + q·Dn·gg and Jp = q·(Dp/VT)·nn·Ef − q·Dp·gg.

L is the ambipolar diffusion length, Da = 2·Dn·Dp/(Dn + Dp) the ambipolar diffusivity, τ = L²/Da the lifetime, and B = (Dn − Dp)/(Dn + Dp). The density profile is taken as n(x) = (Jτ/(2qL))·[cosh(x/L)/sinh(d/L) − B·sinh(x/L)/cosh(d/L)]. The theorems assume all their parameters positive, including gg and Ef.
-/

open Real

namespace PlasmaDensitySlopeInAForward

/-- When the electron and hole current densities are each divided by their diffusivity and subtracted, the field terms cancel: Jn/Dn − Jp/Dp = 2q·dn/dx. This is stated for a positive field and a positive density gradient. -/
theorem field_cancels_in_difference_of_currents_over_diffusivities (q Dn Dp nn gg Ef VT : ℝ) (hq : 0 < q) (hDn : 0 < Dn) (hDp : 0 < Dp) (hnn : 0 < nn)
    (hgg : 0 < gg) (hEf : 0 < Ef) (hVT : 0 < VT) :
    (q * Dn / VT * nn * Ef + q * Dn * gg) / Dn - (q * Dp / VT * nn * Ef - q * Dp * gg) / Dp = 2 * q * gg := by
  field_simp
  ring

/-- The density profile n(x) has slope dn/dx = J/(2·q·Dn) at the n+ edge x = d. -/
theorem density_profile_slope_at_n_plus_edge (d L J q Dn Dp : ℝ) (hd : 0 < d) (hL : 0 < L) (hJ : 0 < J) (hq : 0 < q) (hDn : 0 < Dn)
    (hDp : 0 < Dp) :
    deriv (fun x ↦ J * (L ^ 2 / (2 * Dn * Dp / (Dn + Dp))) / (2 * q * L) * (cosh (x / L) / sinh (d / L) - (Dn - Dp) / (Dn + Dp) * sinh (x / L) / cosh (d / L))) d = J / (2 * q * Dn) := by
  have hder : HasDerivAt (fun x ↦ J * (L ^ 2 / (2 * Dn * Dp / (Dn + Dp))) / (2 * q * L) * (cosh (x / L) / sinh (d / L) - (Dn - Dp) / (Dn + Dp) * sinh (x / L) / cosh (d / L))) _ d :=
    ((((hasDerivAt_id' _).div_const L).cosh.div_const (sinh (d / L))).fun_sub ((((hasDerivAt_id' _).div_const L).sinh.const_mul ((Dn - Dp) / (Dn + Dp))).div_const (cosh (d / L)))).const_mul (J * (L ^ 2 / (2 * Dn * Dp / (Dn + Dp))) / (2 * q * L))
  rw [hder.deriv]
  field_simp
  ring

end PlasmaDensitySlopeInAForward
